import Mathlib

/-!
# Mean delay of a wire-loaded CMOS inverter as a function of the width ratio

Identical cascaded CMOS inverters each drive one successor and a fixed wire capacitance C_w. Transistors switch at half the supply voltage and conduct as linear resistors inversely proportional to their width. Their capacitances are proportional to width, equally for both types, and every transition starts from a supply rail. The NMOS width is fixed, with on-resistance R_n and gate-plus-drain capacitance C_n.

In the theorems, b is the ratio of PMOS width to NMOS width, m is the ratio at which both on-resistances are equal, and a = 1 + C_w/C_n is the wire factor. The mean of the rise and fall delays, in units of t₀ = (ln 2/2)·R_n·C_n, is then (a + b)(1 + m/b). Its least value is (√a + √m)², at b = √(am). Without wire (a = 1) the best ratio is √m.
-/

open Real

namespace MeanDelayOfAWireLoaded

/-- For positive a, b and m, the derivative of the scaled mean delay (a + b)(1 + m/b) with respect to the width ratio b is 1 − am/b². -/
theorem deriv_mean_delay_wrt_width_ratio (b a m : ℝ) (hb : 0 < b) (ha : 0 < a) (hm : 0 < m) :
    deriv (fun b ↦ (a + b) * (1 + m / b)) b = 1 - a * m / b ^ 2 := by
  have hder : HasDerivAt (fun b ↦ (a + b) * (1 + m / b)) _ b :=
    ((hasDerivAt_id' _).const_add a).fun_mul (((hasDerivAt_const _ m).fun_div (hasDerivAt_id' _) (by positivity)).const_add 1)
  rw [hder.deriv]
  field_simp
  ring

/-- For positive a and m, the scaled mean delay (a + √m)(1 + √m) at the width ratio b = √m exceeds (√a + √m)², its value at b = √(am), by the fraction √m·((√a − 1)/(√a + √m))². -/
theorem relative_excess_delay_at_wire_free_ratio (a m : ℝ) (ha : 0 < a) (hm : 0 < m) :
    (a + √m) * (1 + √m) / (√a + √m) ^ 2 - 1 = √m * ((√a - 1) / (√a + √m)) ^ 2 := by
  grind

end MeanDelayOfAWireLoaded
